import Mathlib

/-!
# Maximum spreading of a drop on impact: steps of an energy balance

A spherical drop (diameter xD, speed xV, density xrho, dynamic viscosity xmu, surface tension xg) hits a flat solid and spreads into a resting disc of diameter xB·xD and thickness 2·xD/(3·xB²). The Weber number is xW = xrho·xV²·xD/xg, the Reynolds number xR = xrho·xV·xD/xmu; q is the advancing contact angle and xu = 1 − cos q.

The initial kinetic and surface energy pays for interfaces, contact-line pinning and viscous loss; gravity and the disc's side area are neglected. The loss is modelled as uniform shear in a boundary layer of thickness 2·xD/√xR, acting on the final wetted area for the time 8·xD/(3·xV). In units of π·xg·xD²/12, the assumed balance reads xW + 12 = K·xB², with K = 3·xu + 4·xW/√xR. Viscosity takes the share w = 4·xW/(K·√xR) of the initial energy. The variable xC replaces the coefficient 4 in K.
-/

open Real

namespace MaximumSpreadingOfADropOn

/-- The modelled viscous loss (π/3)·xmu·xV·√xR·(xB·xD)² equals the energy unit π·xg·xD²/12 times (4·xW/√xR)·xB², with the Weber and Reynolds numbers written out. -/
theorem viscous_loss_in_dimensionless_form (xD xV xrho xmu xg xB : ℝ) (hxD : 0 < xD) (hxV : 0 < xV) (hxrho : 0 < xrho)
    (hxmu : 0 < xmu) (hxg : 0 < xg) (hxB : 0 < xB) :
    π / 3 * xmu * xV * √(xrho * xV * xD / xmu) * (xB * xD) ^ 2 = π * xg * xD ^ 2 / 12 * 4 * (xrho * xV ^ 2 * xD / xg) / √(xrho * xV * xD / xmu) * xB ^ 2 := by
  grind

/-- The difference K·√xR − 3·(xW + 12), which in the model is nonnegative when the boundary layer fits inside the disc, equals xW + 3·xu·√xR − 36. -/
theorem boundary_layer_fit_margin_in_terms_of_inputs (xW xR xu : ℝ) (hxW : 0 < xW) (hxR : 0 < xR) (hxu : 0 < xu) :
    (3 * xu + 4 * xW / √xR) * √xR - 3 * (xW + 12) = xW + 3 * xu * √xR - 36 := by
  field_simp
  ring

/-- The squared spreading ratio (xW + 12)/K is the mean of √xR/4 and 4/xu, weighted by the viscous share w and by 1 − w respectively. -/
theorem squared_spreading_ratio_as_weighted_mean (xW xR xu : ℝ) (hxW : 0 < xW) (hxR : 0 < xR) (hxu : 0 < xu) :
    4 * xW / (√xR * (3 * xu + 4 * xW / √xR)) * √xR / 4 + (1 - 4 * xW / (√xR * (3 * xu + 4 * xW / √xR))) * 4 / xu = (xW + 12) / (3 * xu + 4 * xW / √xR) := by
  field_simp
  ring

/-- At fixed Weber and Reynolds numbers, the logarithm of the spreading ratio, ½·ln((xW + 12)/K), has the derivative −3·sin q/(2·K) with respect to the advancing angle q. -/
theorem deriv_log_spreading_ratio_wrt_advancing_angle (xW xR q : ℝ) (hxW : 0 < xW) (hxR : 0 < xR) (hq : 0 < q)
    (hne : 3 * (1 - cos q) + 4 * xW / √xR ≠ 0)
    (hne1 : 2 * (3 * (1 - cos q) + 4 * xW / √xR) ≠ 0) :
    deriv (fun q ↦ log ((xW + 12) / (3 * (1 - cos q) + 4 * xW / √xR)) / 2) q = (-3) * sin q / (2 * (3 * (1 - cos q) + 4 * xW / √xR)) := by
  have hder : HasDerivAt (fun q ↦ log ((xW + 12) / (3 * (1 - cos q) + 4 * xW / √xR)) / 2) _ q :=
    (((hasDerivAt_const _ (xW + 12)).fun_div ((((hasDerivAt_id' _).cos.const_sub 1).const_mul 3).add_const (4 * xW / √xR)) hne).log (by positivity)).div_const 2
  rw [hder.deriv]
  field_simp
  ring

/-- At xC = 4, the product of the viscous coefficient xC and the derivative of the logarithm of the spreading ratio with respect to xC equals −w/2. -/
theorem log_sensitivity_to_viscous_coefficient_eq_neg_half_viscous_share (xW xR xu : ℝ) (hxW : 0 < xW) (hxR : 0 < xR) (hxu : 0 < xu) :
    4 * deriv (fun xC ↦ log ((xW + 12) / (3 * xu + xC * xW / √xR)) / 2) 4 = (-(4 * xW / (√xR * (3 * xu + 4 * xW / √xR)))) / 2 := by
  have hder : HasDerivAt (fun xC ↦ log ((xW + 12) / (3 * xu + xC * xW / √xR)) / 2) _ 4 :=
    (((hasDerivAt_const _ (xW + 12)).fun_div ((((hasDerivAt_id' _).mul_const xW).div_const (√xR)).const_add (3 * xu)) (by positivity)).log (by positivity)).div_const 2
  rw [hder.deriv]
  field_simp
  ring

/-- The surface energy of the side of a disc with circumference π·xB·xD and thickness 2·xD/(3·xB²) is 8/xB in units of π·xg·xD²/12. -/
theorem side_surface_energy_eq_eight_div_spreading_ratio (xD xg xB : ℝ) (hxD : 0 < xD) (hxg : 0 < xg) (hxB : 0 < xB) :
    xg * π * xB * xD * 2 * xD / (3 * xB ^ 2) / (π * xg * xD ^ 2 / 12) = 8 / xB := by
  field_simp
  ring

end MaximumSpreadingOfADropOn
